import Mathlib

/-!
# Sheath field and area-ratio exponent of a reactive ion etcher

In a reactive ion etcher, planar sheaths at the powered electrode (1) and grounded surface (2) act as linear capacitors. They carry equal rf currents and equal ion current densities, proportional to V^a/s^b, with V the mean sheath voltage and s the thickness. Then V₁/V₂ = r^q, where r = A₂/A₁ is the area ratio and q = b/(b − a).

In the first theorem, x is the distance from the plasma edge, where the field E vanishes, ep is the vacuum permittivity, Kd the constant ion mobility and Jd the ion current density. Ions drift at Kd·E, so Poisson's equation reads ep·Kd·E·dE/dx = Jd.

In the second, Ls = ln(V₁/V₂) is inferred from the self-bias and y = r − 1, so q = Ls/ln(1 + y). In the third, y is q itself, so a/b = 1 − 1/y.
-/

open Real

namespace SheathFieldAndAreaRatioExponent

/-- For ions of constant mobility, the sheath field E = √(2·Jd·x/(ep·Kd)) satisfies Poisson's equation ep·Kd·E·dE/dx = Jd at every x > 0. -/
theorem constant_mobility_field_satisfies_poisson_equation (x ep Kd Jd : ℝ) (hx : 0 < x) (hep : 0 < ep) (hKd : 0 < Kd) (hJd : 0 < Jd) :
    ep * Kd * √(2 * Jd * x / (ep * Kd)) * deriv (fun x ↦ √(2 * Jd * x / (ep * Kd))) x = Jd := by
  have hder : HasDerivAt (fun x ↦ √(2 * Jd * x / (ep * Kd))) _ x :=
    (((hasDerivAt_id' _).const_mul (2 * Jd)).div_const (ep * Kd)).sqrt (by positivity)
  rw [hder.deriv]
  field_simp

/-- At fixed Ls > 0, the inferred exponent q = Ls/ln r has derivative −q/(r·ln r) with respect to the area ratio r = 1 + y > 1. -/
theorem derivative_of_inferred_exponent_with_respect_to_area_ratio (y Ls : ℝ) (hy : 0 < y) (hLs : 0 < Ls) (hne : log (1 + y) ≠ 0)
    (hne1 : (1 + y) * log (1 + y) ≠ 0) :
    deriv (fun y ↦ Ls / log (1 + y)) y = (-(Ls / log (1 + y))) / ((1 + y) * log (1 + y)) := by
  have hder : HasDerivAt (fun y ↦ Ls / log (1 + y)) _ y :=
    (hasDerivAt_const _ Ls).fun_div (((hasDerivAt_id' _).const_add 1).log (by positivity)) hne
  rw [hder.deriv]
  field_simp
  ring

/-- The quotient a/b = 1 − 1/y of the sheath-law exponents has derivative 1/y² with respect to the area-ratio exponent y = q > 0. -/
theorem derivative_of_sheath_exponent_quotient_with_respect_to_area_exponent (y : ℝ) (hy : 0 < y) :
    deriv (fun y ↦ 1 - 1 / y) y = 1 / y ^ 2 := by
  have hder : HasDerivAt (fun y ↦ 1 - 1 / y) _ y :=
    ((hasDerivAt_const _ 1).fun_div (hasDerivAt_id' _) (by positivity)).const_sub 1
  rw [hder.deriv]
  ring

end SheathFieldAndAreaRatioExponent
